import Mathlib

/-!
# Lowest level of a pyramidal XY₃ centre in the quartic inversion model

Atom X lies at height h above three Y atoms, with fixed bond length r and three harmonic bends (constant k, preferred angle θ₀). With Δ = 2π/3 − θ₀, reduced mass μ of X against Y₃, and ℓ = (ħ²/(9μkr²))^(1/6), inversion near planarity is modelled by H/E* = −½ d²/dx² + ½(x² − gg)², where x = h/(rℓ) and E* = 9kℓ⁴. The symbol gg is the dimensionless parameter Δ/(√3 ℓ²). For gg > 0 the potential is a double well, and y = x − √gg is the displacement from its minimum at √gg. For a well Ω²y²/2 + ay³ + by⁴, perturbation theory (second order in a, first in b) gives the lowest level Ω/2 + 3b/(4Ω²) − 11a²/(8Ω⁴). This formula is taken as given and applied for gg ≫ 1; the theorems verify the algebra.
-/

open Real

namespace LowestLevelOfAPyramidalXy

/-- For gg > 0 and y > 0, the potential ½(x² − gg)² at x = √gg + y equals Ω²y²/2 + ay³ + by⁴ with Ω = a = 2√gg and b = 1/2. -/
theorem double_well_expansion_about_minimum (gg y : ℝ) (hgg : 0 < gg) (hy : 0 < y) :
    ((√gg + y) ^ 2 - gg) ^ 2 / 2 = (2 * √gg) ^ 2 * y ^ 2 / 2 + 2 * √gg * y ^ 3 + y ^ 4 / 2 := by
  grind

/-- For gg > 0, the perturbative expression Ω/2 + 3b/(4Ω²) − 11a²/(8Ω⁴) for the lowest level in units of E*, with Ω = a = 2√gg and b = 1/2 inserted, equals √gg − 1/(4·gg). -/
theorem pyramidal_lowest_level_formula_simplifies (gg : ℝ) (hgg : 0 < gg) :
    √gg + 3 * (1 / 2) / (4 * 4 * gg) - 11 * 4 * gg / (8 * 16 * gg ^ 2) = √gg - 1 / (4 * gg) := by
  field_simp
  ring

end LowestLevelOfAPyramidalXy
